import Mathlib

/-!
# Change of variable in the heating integral of impulse thermal breakdown

A dielectric in a uniform, time-dependent electric field is heated by its own conduction current. Its heat capacity per volume is constant, heat conduction is neglected, and the conductivity is independent of the field and proportional to exp(−w/T) at temperature T. The time integral of the squared field needed to reach a given temperature is then proportional to the integral of exp(w/T − w/s) over T, starting from s.

Here w is the activation energy divided by the Boltzmann constant, s is the starting temperature, and x is the temperature T as a variable. The dimensionless variable u = w(1/s − 1/T) replaces the temperature in the integral, so that T = s/(1 − s·u/w).
-/

open Real

namespace ChangeOfVariableInTheHeating

/-- The derivative of w/x with respect to the temperature x is −w/x². -/
theorem deriv_activation_exponent_wrt_temperature (w x : ℝ) (hw : 0 < w) (hx : 0 < x) :
    deriv (fun x ↦ w / x) x = (-w) / x ^ 2 := by
  have hder : HasDerivAt (fun x ↦ w / x) _ x :=
    (hasDerivAt_const _ w).fun_div (hasDerivAt_id' _) (by positivity)
  rw [hder.deriv]
  ring

/-- At the temperature T = s/(1 − s·u/w), the exponent w/T − w/s of the heating integral equals −u. -/
theorem heating_exponent_eq_neg_u (w s u : ℝ) (hw : 0 < w) (hs : 0 < s) (hu : 0 < u) (hne : s / (1 - s * u / w) ≠ 0)
    (hne1 : 1 - s * u / w ≠ 0) :
    w / (s / (1 - s * u / w)) - w / s = -u := by
  field_simp
  ring

/-- The derivative of the temperature s/(1 − s·u/w) with respect to u is (s²/w)/(1 − s·u/w)². -/
theorem deriv_temperature_wrt_u (w s u : ℝ) (hw : 0 < w) (hs : 0 < s) (hu : 0 < u) (hne : 1 - s * u / w ≠ 0)
    (hne1 : (1 - s * u / w) ^ 2 ≠ 0) :
    deriv (fun u ↦ s / (1 - s * u / w)) u = s ^ 2 / w / (1 - s * u / w) ^ 2 := by
  have hder : HasDerivAt (fun u ↦ s / (1 - s * u / w)) _ u :=
    (hasDerivAt_const _ s).fun_div ((((hasDerivAt_id' _).const_mul s).div_const w).const_sub 1) hne
  rw [hder.deriv]
  ring

end ChangeOfVariableInTheHeating
